import Mathlib

/-!
# Precursor flux to a hemispherical laser deposit

A hot hemispherical boron tip of radius a rests on an inert, impermeable plane and consumes boron trichloride, which is dilute in hydrogen. Gas and tip share one uniform temperature, and the precursor reaches the tip by steady diffusion without bulk flow or reaction in the gas. D is the constant diffusion coefficient of the precursor, n0 its number density far from the tip, and k the first-order rate constant of the surface reaction, so that the consumption per unit area is k times the density at the surface. The distance from the centre of the tip's base is r. The precursor density in the gas is n0·(1 − (k·a/D)/(1 + k·a/D)·a/r). Fs = k·n0/(1 + k·a/D) is the precursor flux into the tip, in molecules per unit area and time.
-/

open Real

namespace PrecursorFluxToAHemisphericalLaser

/-- For the given density profile, the diffusive supply at the tip surface, D times the radial derivative of the density at r = a, equals the consumption there, k times the surface density. -/
theorem diffusive_supply_eq_surface_consumption (a k D n0 : ℝ) (ha : 0 < a) (hk : 0 < k) (hD : 0 < D) (hn0 : 0 < n0) :
    D * deriv (fun r ↦ n0 * (1 - k * a / D / (1 + k * a / D) * a / r)) a = k * (n0 * (1 - k * a / D / (1 + k * a / D) * a / a)) := by
  have hder : HasDerivAt (fun r ↦ n0 * (1 - k * a / D / (1 + k * a / D) * a / r)) _ a :=
    (((hasDerivAt_const _ (k * a / D / (1 + k * a / D) * a)).fun_div (hasDerivAt_id' _) (by positivity)).const_sub 1).const_mul n0
  rw [hder.deriv]
  field_simp
  ring

/-- For the given density profile, D times the radial derivative of the density at r = a equals the flux Fs = k·n0/(1 + k·a/D). -/
theorem diffusive_supply_eq_flux_formula (a k D n0 Fs : ℝ) (ha : 0 < a) (hk : 0 < k) (hD : 0 < D) (hn0 : 0 < n0)
    (eFs : Fs = k * n0 / (1 + k * a / D)) :
    D * deriv (fun r ↦ n0 * (1 - k * a / D / (1 + k * a / D) * a / r)) a = Fs := by
  subst eFs
  have hder : HasDerivAt (fun r ↦ n0 * (1 - k * a / D / (1 + k * a / D) * a / r)) _ a :=
    (((hasDerivAt_const _ (k * a / D / (1 + k * a / D) * a)).fun_div (hasDerivAt_id' _) (by positivity)).const_sub 1).const_mul n0
  rw [hder.deriv]
  field_simp
  ring

/-- The derivative of the flux k·n0/(1 + k·a/D) with respect to the tip radius a, at fixed k, D and n0, is −k²·n0/(D·(1 + k·a/D)²). -/
theorem deriv_of_flux_wrt_tip_radius (a k D n0 : ℝ) (ha : 0 < a) (hk : 0 < k) (hD : 0 < D) (hn0 : 0 < n0) :
    deriv (fun a ↦ k * n0 / (1 + k * a / D)) a = (-k ^ 2) * n0 / (D * (1 + k * a / D) ^ 2) := by
  have hder : HasDerivAt (fun a ↦ k * n0 / (1 + k * a / D)) _ a :=
    (hasDerivAt_const _ (k * n0)).fun_div ((((hasDerivAt_id' _).const_mul k).div_const D).const_add 1) (by positivity)
  rw [hder.deriv]
  field_simp
  ring

/-- The logarithmic derivative of the flux with respect to the surface rate constant, ∂ln Fs/∂ln k at fixed a, D and n0, is 1/(1 + k·a/D). -/
theorem log_sensitivity_of_flux_to_rate_constant (a k D n0 : ℝ) (ha : 0 < a) (hk : 0 < k) (hD : 0 < D) (hn0 : 0 < n0) :
    k * deriv (fun k ↦ log (k * n0 / (1 + k * a / D))) k = 1 / (1 + k * a / D) := by
  have hder : HasDerivAt (fun k ↦ log (k * n0 / (1 + k * a / D))) _ k :=
    (((hasDerivAt_id' _).mul_const n0).fun_div ((((hasDerivAt_id' _).mul_const a).div_const D).const_add 1) (by positivity)).log (by positivity)
  rw [hder.deriv]
  field_simp
  ring

/-- The logarithmic derivative of the flux with respect to the diffusion coefficient, ∂ln Fs/∂ln D at fixed a, k and n0, is (k·a/D)/(1 + k·a/D). -/
theorem log_sensitivity_of_flux_to_diffusion_coefficient (a k D n0 : ℝ) (ha : 0 < a) (hk : 0 < k) (hD : 0 < D) (hn0 : 0 < n0) :
    D * deriv (fun D ↦ log (k * n0 / (1 + k * a / D))) D = k * a / D / (1 + k * a / D) := by
  have hder : HasDerivAt (fun D ↦ log (k * n0 / (1 + k * a / D))) _ D :=
    ((hasDerivAt_const _ (k * n0)).fun_div (((hasDerivAt_const _ (k * a)).fun_div (hasDerivAt_id' _) (by positivity)).const_add 1) (by positivity)).log (by positivity)
  rw [hder.deriv]
  field_simp
  ring

end PrecursorFluxToAHemisphericalLaser
